import Mathlib

/-!
# Phase diffusion in the Brusselator near its Hopf bifurcation

The Brusselator with diffusion, X_t = a − (B+1)X + X²Y + D_x X_xx and Y_t = BX − X²Y + D_y Y_xx, has a uniform Hopf bifurcation at B = 1 + a² when D_x > D_y. Here a > 0 is the dimensionless feed parameter. Just above onset, the scaled amplitude W of the oscillation, which multiplies e^{+iat}, obeys W_T = W + (1 + ic₁)W_ξξ − (1 + ic₂)|W|²W.

In the theorems, c2f is the coefficient c₂, whose expression in a is taken as a premise. The symbol binf is 1 − a·c2f. This is the limit of 1 + c₁c₂, the scaled phase diffusion coefficient of the uniform oscillation, for D_x/D_y → ∞, where c₁ → −a.
-/

open Real

namespace PhaseDiffusionInTheBrusselatorNear

/-- The numerator of c₂, 4 − 7a² + 4a⁴, equals four times the square of a² − 7/8, plus 15/16. -/
theorem c2_numerator_eq_completed_square (a : ℝ) (ha : 0 < a) :
    4 - 7 * a ^ 2 + 4 * a ^ 4 = 4 * (a ^ 2 - 7 / 8) ^ 2 + 15 / 16 := by
  ring

/-- With the given expression for c₂, the limiting phase diffusion coefficient 1 − a·c₂ equals 2(1 + 5a² − 2a⁴) / (3(2 + a²)). -/
theorem limiting_phase_diffusion_coefficient_eq (a c2f binf : ℝ) (ha : 0 < a)
    (ec2f : c2f = (4 - 7 * a ^ 2 + 4 * a ^ 4) / (3 * a * (2 + a ^ 2)))
    (ebinf : binf = 1 - a * c2f) :
    binf = 2 * (1 + 5 * a ^ 2 - 2 * a ^ 4) / (3 * (2 + a ^ 2)) := by
  subst ebinf ec2f
  field_simp
  ring

end PhaseDiffusionInTheBrusselatorNear
